import Mathlib

/-!
# Effective sticking probability of a spherical cavity with a re-emitting wall

Radicals enter a cavity, the part of a ball below a plane surface, with uniform flux density Γ₀ and cosine-law directions. They fly straight, without gas collisions. Each wall hit removes a radical with a fixed probability, and survivors are re-emitted by the cosine law. The fluxes are steady and the shape is fixed.

Rs is the ball's radius, hs the cavity's depth, and x = hs/(2·Rs). Ageo is the wall area 2π·Rs·hs divided by the mouth area π(Rs² − (Rs − hs)²); As is the same area ratio taken as a free parameter. p is the wall's sticking probability. gs is the flux density arriving on the wall divided by Γ₀. ses is the mouth's effective sticking probability, the fraction of entering radicals that are removed. Where gs and ses appear, their closed forms are hypotheses.
-/

open Real

namespace EffectiveStickingProbabilityOfASpherical

/-- The squared radius of the mouth, Rs² − (Rs − hs)², equals hs(2·Rs − hs). -/
theorem mouth_radius_squared (Rs x hs : ℝ) (hRs : 0 < Rs) (hx : 0 < x) (ehs : hs = 2 * Rs * x) :
    Rs ^ 2 - (Rs - hs) ^ 2 = hs * (2 * Rs - hs) := by
  subst ehs
  ring

/-- The ratio of wall area to mouth area equals 2·Rs/(2·Rs − hs). -/
theorem area_ratio_from_radius_and_depth (Rs x hs Ageo : ℝ) (hRs : 0 < Rs) (hx : 0 < x) (hne : π * (Rs ^ 2 - (Rs - hs) ^ 2) ≠ 0)
    (hne1 : 2 * Rs - hs ≠ 0) (ehs : hs = 2 * Rs * x)
    (eAgeo : Ageo = 2 * π * Rs * hs / (π * (Rs ^ 2 - (Rs - hs) ^ 2))) :
    Ageo = 2 * Rs / (2 * Rs - hs) := by
  subst eAgeo ehs
  grind

/-- The wall area divided by the area of the complete sphere equals 1 − 1/Ageo. -/
theorem wall_fraction_of_sphere (Rs x hs Ageo : ℝ) (hRs : 0 < Rs) (hx : 0 < x) (hne : π * (Rs ^ 2 - (Rs - hs) ^ 2) ≠ 0)
    (hne1 : Ageo ≠ 0) (ehs : hs = 2 * Rs * x)
    (eAgeo : Ageo = 2 * π * Rs * hs / (π * (Rs ^ 2 - (Rs - hs) ^ 2))) :
    2 * π * Rs * hs / (4 * π * Rs ^ 2) = 1 - 1 / Ageo := by
  subst eAgeo ehs
  field_simp
  ring

/-- With a² = hs(2·Rs − hs) the squared mouth radius, the expression a²/(a² + hs²) for the escape probability from the bottom of the cavity equals 1/Ageo. -/
theorem escape_probability_from_bottom_eq_inverse_area_ratio (Rs x hs Ageo : ℝ) (hRs : 0 < Rs) (hx : 0 < x) (hne : π * (Rs ^ 2 - (Rs - hs) ^ 2) ≠ 0)
    (hne1 : hs * (2 * Rs - hs) + hs ^ 2 ≠ 0) (hne2 : Ageo ≠ 0) (ehs : hs = 2 * Rs * x)
    (eAgeo : Ageo = 2 * π * Rs * hs / (π * (Rs ^ 2 - (Rs - hs) ^ 2))) :
    hs * (2 * Rs - hs) / (hs * (2 * Rs - hs) + hs ^ 2) = 1 / Ageo := by
  subst eAgeo ehs
  field_simp
  ring

/-- The coefficient As − (1 − p)(As − 1) of the wall flux density in the steady balance multiplied by As equals 1 + p(As − 1). -/
theorem wall_flux_coefficient_in_balance (p As : ℝ) (hp : 0 < p) (hAs : 0 < As) :
    As - (1 - p) * (As - 1) = 1 + p * (As - 1) := by
  ring

/-- The relative wall flux density gs = 1/(1 + p(As − 1)) satisfies the steady balance: the direct part 1/As and the re-emitted part (1 − p)(1 − 1/As)·gs add up to gs. -/
theorem wall_flux_satisfies_steady_balance (p As gs : ℝ) (hp : 0 < p) (hAs : 0 < As) (hne : 1 + p * (As - 1) ≠ 0)
    (egs : gs = 1 / (1 + p * (As - 1))) :
    1 / As + (1 - p) * (1 - 1 / As) * gs = gs := by
  subst egs
  field_simp
  ring

/-- The flux density re-emitted by the wall, divided by Γ₀, is (1 − p)·gs and equals 1 − ses. -/
theorem reemitted_flux_eq_one_sub_effective_sticking (p As gs ses : ℝ) (hp : 0 < p) (hAs : 0 < As) (hne : 1 + p * (As - 1) ≠ 0)
    (egs : gs = 1 / (1 + p * (As - 1))) (eses : ses = p * As / (1 + p * (As - 1))) :
    (1 - p) * gs = 1 - ses := by
  subst eses egs
  field_simp
  ring

/-- With q = (1 − p)(1 − 1/As) the probability of a further hit, the expression 1/(1 − q) for the mean number of wall hits equals As/(1 + p(As − 1)). -/
theorem mean_hit_number_closed_form (p As : ℝ) (hp : 0 < p) (hAs : 0 < As) (hne : 1 - (1 - p) * (1 - 1 / As) ≠ 0)
    (hne1 : 1 + p * (As - 1) ≠ 0) :
    1 / (1 - (1 - p) * (1 - 1 / As)) = As / (1 + p * (As - 1)) := by
  grind

/-- The effective sticking probability minus the wall's sticking probability equals p(1 − p)(As − 1)/(1 + p(As − 1)). -/
theorem effective_minus_wall_sticking (p As ses : ℝ) (hp : 0 < p) (hAs : 0 < As) (hne : 1 + p * (As - 1) ≠ 0)
    (eses : ses = p * As / (1 + p * (As - 1))) :
    ses - p = p * (1 - p) * (As - 1) / (1 + p * (As - 1)) := by
  subst eses
  field_simp
  ring

/-- The effective sticking probability divided by p·As equals the relative wall flux density gs. -/
theorem effective_sticking_over_p_times_area_ratio_eq_wall_flux (p As gs ses : ℝ) (hp : 0 < p) (hAs : 0 < As) (hne : 1 + p * (As - 1) ≠ 0)
    (egs : gs = 1 / (1 + p * (As - 1))) (eses : ses = p * As / (1 + p * (As - 1))) :
    ses / (p * As) = gs := by
  subst eses egs
  field_simp

/-- At area ratio 1, that of a flat surface, the formula for the effective sticking probability gives the wall's sticking probability p. -/
theorem effective_sticking_of_flat_surface (p : ℝ) (hp : 0 < p) (hne : 1 + p * (1 - 1) ≠ 0) :
    p * 1 / (1 + p * (1 - 1)) = p := by
  ring

/-- At wall sticking probability 1, the formula for the effective sticking probability gives 1 for every positive area ratio. -/
theorem effective_sticking_of_fully_sticking_wall (As : ℝ) (hAs : 0 < As) (hne : 1 + 1 * (As - 1) ≠ 0) :
    1 * As / (1 + 1 * (As - 1)) = 1 := by
  grind

end EffectiveStickingProbabilityOfASpherical
